import Mathlib

/-!
# Minimum heat load of a current lead and its inference from load and voltage

A lead carrying a steady current Ia joins a warm anchor at temperature TH to a cold stage at TC. Heat flow is one-dimensional, without side losses or thermoelectric terms. Thermal conductivity κ and resistivity ρ obey the Wiedemann–Franz law κρ = LT at temperature T, with constant Lorenz number L.

Va is the voltage across the lead, Qa the load (heat per unit time delivered to the cold stage), and Vb = √(L(TH²−TC²)) the voltage at which the load is least. The premises give Qa = Ia(Va+Vb²/Va)/2 and the heat current Qa−Ia·Va entering at the warm end; both are taken as given here. Readings of Qa and Va yield the estimate Va(2Qa/Ia−Va) of Vb², and L = Vb²/(TH²−TC²). In the first theorem, x is an auxiliary dimensionless variable and mm a positive parameter, read as Va/√L.
-/

open Real

namespace MinimumHeatLoadOfACurrent

/-- The slope at x = 0 of the parabola TC² + (TH² − TC²)x + mm²x(1 − x), divided by 2·mm, equals (mm + (TH² − TC²)/mm)/2. For mm = Va/√L this is the expression for the cold-end load in units of Ia√L. -/
theorem parabola_slope_gives_scaled_load (TH TC mm : ℝ) (hTH : 0 < TH) (hTC : 0 < TC) (hmm : 0 < mm) :
    deriv (fun x ↦ TC ^ 2 + (TH ^ 2 - TC ^ 2) * x + mm ^ 2 * x * (1 - x)) 0 / (2 * mm) = (mm + (TH ^ 2 - TC ^ 2) / mm) / 2 := by
  have hder : HasDerivAt (fun x ↦ TC ^ 2 + (TH ^ 2 - TC ^ 2) * x + mm ^ 2 * x * (1 - x)) _ 0 :=
    (((hasDerivAt_id' _).const_mul (TH ^ 2 - TC ^ 2)).const_add (TC ^ 2)).fun_add (((hasDerivAt_id' _).const_mul (mm ^ 2)).fun_mul ((hasDerivAt_id' _).const_sub 1))
  rw [hder.deriv]
  field_simp
  ring

/-- The cold-end load Ia(Va + Vb²/Va)/2 equals Ia·Vb plus the excess Ia(Va − Vb)²/(2Va). -/
theorem load_eq_minimum_plus_excess (Va Vb Ia : ℝ) (hVa : 0 < Va) (hVb : 0 < Vb) (hIa : 0 < Ia) :
    Ia * (Va + Vb ^ 2 / Va) / 2 = Ia * Vb + Ia * (Va - Vb) ^ 2 / (2 * Va) := by
  field_simp
  ring

/-- Inserting the load Ia(Va + Vb²/Va)/2 for Qa in the estimate Va(2Qa/Ia − Va) gives exactly Vb². -/
theorem estimate_recovers_optimal_voltage_sq (Va Vb Ia : ℝ) (hVa : 0 < Va) (hVb : 0 < Vb) (hIa : 0 < Ia) :
    Va * (2 * (Ia * (Va + Vb ^ 2 / Va) / 2) / Ia - Va) = Vb ^ 2 := by
  field_simp
  ring

/-- At fixed voltage and current, the derivative of the estimate of Vb² with respect to the load Qa is 2Va/Ia. -/
theorem deriv_estimate_wrt_load (Va Qa Ia : ℝ) (hVa : 0 < Va) (hQa : 0 < Qa) (hIa : 0 < Ia) :
    deriv (fun Qa ↦ Va * (2 * Qa / Ia - Va)) Qa = 2 * Va / Ia := by
  have hder : HasDerivAt (fun Qa ↦ Va * (2 * Qa / Ia - Va)) _ Qa :=
    ((((hasDerivAt_id' _).const_mul 2).div_const Ia).sub_const Va).const_mul Va
  rw [hder.deriv]
  ring

/-- At fixed load and current, the derivative of the estimate of Vb² with respect to the voltage Va is 2/Ia times the warm-end heat current Qa − Ia·Va. -/
theorem deriv_estimate_wrt_voltage (Va Qa Ia : ℝ) (hVa : 0 < Va) (hQa : 0 < Qa) (hIa : 0 < Ia) :
    deriv (fun Va ↦ Va * (2 * Qa / Ia - Va)) Va = 2 * (Qa - Ia * Va) / Ia := by
  have hder : HasDerivAt (fun Va ↦ Va * (2 * Qa / Ia - Va)) _ Va :=
    (hasDerivAt_id' _).fun_mul ((hasDerivAt_id' _).const_sub (2 * Qa / Ia))
  rw [hder.deriv]
  field_simp
  ring

/-- At fixed Vb and TC, with TH² ≠ TC², the derivative of the logarithm of the inferred Lorenz number Vb²/(TH² − TC²) with respect to the warm-end temperature TH is −2TH/(TH² − TC²). -/
theorem deriv_log_lorenz_wrt_warm_temperature (TH TC Vb : ℝ) (hTH : 0 < TH) (hTC : 0 < TC) (hVb : 0 < Vb) (hne : TH ^ 2 - TC ^ 2 ≠ 0) :
    deriv (fun TH ↦ log (Vb ^ 2 / (TH ^ 2 - TC ^ 2))) TH = (-2) * TH / (TH ^ 2 - TC ^ 2) := by
  have hder : HasDerivAt (fun TH ↦ log (Vb ^ 2 / (TH ^ 2 - TC ^ 2))) _ TH :=
    ((hasDerivAt_const _ (Vb ^ 2)).fun_div (((hasDerivAt_id' _).fun_pow 2).sub_const (TC ^ 2)) hne).log (by positivity)
  rw [hder.deriv]
  field_simp
  ring

/-- At fixed Vb and TH, with TH² ≠ TC², the derivative of the logarithm of the inferred Lorenz number Vb²/(TH² − TC²) with respect to the cold-end temperature TC is 2TC/(TH² − TC²). -/
theorem deriv_log_lorenz_wrt_cold_temperature (TH TC Vb : ℝ) (hTH : 0 < TH) (hTC : 0 < TC) (hVb : 0 < Vb) (hne : TH ^ 2 - TC ^ 2 ≠ 0) :
    deriv (fun TC ↦ log (Vb ^ 2 / (TH ^ 2 - TC ^ 2))) TC = 2 * TC / (TH ^ 2 - TC ^ 2) := by
  have hder : HasDerivAt (fun TC ↦ log (Vb ^ 2 / (TH ^ 2 - TC ^ 2))) _ TC :=
    ((hasDerivAt_const _ (Vb ^ 2)).fun_div (((hasDerivAt_id' _).fun_pow 2).const_sub (TH ^ 2)) hne).log (by positivity)
  rw [hder.deriv]
  field_simp
  ring

end MinimumHeatLoadOfACurrent
